import Mathlib

/-!
# Energy demand on a tungsten crack-stop in a silicon nitride stack

A crack runs from rest through silicon nitride between two silicon arms towards a tungsten stop. Only the arms store elastic energy: slender beams of thickness t and Young's modulus Y, at fixed total opening u. Lengths are measured from the loaded ends; energies are per unit crack-front length.

In the first theorem, s is the crack length and Yt³u²/(16s³) the bending energy of both arms. Elsewhere s is the starting crack length, p the position of the stop's near edge, r its width, g the nitride toughness, and B = 3Yt³u²/16.

The demand on the stop, Ds = B(1/s³−1/(p+r)³)/3 − g(p−s), is the energy released up to its far edge minus the cost of cracking the nitride. Ds/r is the required toughness: in this model, a stop toughness above it guarantees a catch.
-/

open Real

namespace EnergyDemandOnATungstenCrack

/-- At fixed opening, the energy release rate, minus the derivative of the bending energy with respect to the crack length s, is 3Yt³u²/(16s⁴). -/
theorem energy_release_rate_at_fixed_opening (s t u Y : ℝ) (hs : 0 < s) (ht : 0 < t) (hu : 0 < u) (hY : 0 < Y) :
    -deriv (fun s ↦ Y * t ^ 3 * u ^ 2 / (16 * s ^ 3)) s = 3 * Y * t ^ 3 * u ^ 2 / (16 * s ^ 4) := by
  have hder : HasDerivAt (fun s ↦ Y * t ^ 3 * u ^ 2 / (16 * s ^ 3)) _ s :=
    (hasDerivAt_const _ (Y * t ^ 3 * u ^ 2)).fun_div (((hasDerivAt_id' _).fun_pow 3).const_mul 16) (by positivity)
  rw [hder.deriv]
  field_simp
  ring

/-- At fixed opening and geometry, the derivative of the demand with respect to the nitride toughness g is s − p, minus the length of the nitride path before the stop. -/
theorem demand_deriv_nitride_toughness (s p r g B : ℝ) (hs : 0 < s) (hp : 0 < p) (hr : 0 < r) (hg : 0 < g) (hB : 0 < B) :
    deriv (fun g ↦ B * (1 / s ^ 3 - 1 / (p + r) ^ 3) / 3 - g * (p - s)) g = s - p := by
  have hder : HasDerivAt (fun g ↦ B * (1 / s ^ 3 - 1 / (p + r) ^ 3) / 3 - g * (p - s)) _ g :=
    ((hasDerivAt_id' _).mul_const (p - s)).const_sub (B * (1 / s ^ 3 - 1 / (p + r) ^ 3) / 3)
  rw [hder.deriv]
  ring

/-- At fixed opening and stop width, the derivative of the demand with respect to the near-edge position p is the energy release rate at the far edge, B/(p+r)⁴, minus the nitride toughness g. -/
theorem demand_deriv_stop_position (s p r g B : ℝ) (hs : 0 < s) (hp : 0 < p) (hr : 0 < r) (hg : 0 < g) (hB : 0 < B) :
    deriv (fun p ↦ B * (1 / s ^ 3 - 1 / (p + r) ^ 3) / 3 - g * (p - s)) p = B / (p + r) ^ 4 - g := by
  have hder : HasDerivAt (fun p ↦ B * (1 / s ^ 3 - 1 / (p + r) ^ 3) / 3 - g * (p - s)) _ p :=
    (((((hasDerivAt_const _ 1).fun_div (((hasDerivAt_id' _).add_const r).fun_pow 3) (by positivity)).const_sub (1 / s ^ 3)).const_mul B).div_const 3).fun_sub (((hasDerivAt_id' _).sub_const s).const_mul g)
  rw [hder.deriv]
  field_simp
  ring

/-- At fixed opening and near edge, the derivative of the demand with respect to the stop width r is the energy release rate at the far edge, B/(p+r)⁴. -/
theorem demand_deriv_stop_width (s p r g B : ℝ) (hs : 0 < s) (hp : 0 < p) (hr : 0 < r) (hg : 0 < g) (hB : 0 < B) :
    deriv (fun r ↦ B * (1 / s ^ 3 - 1 / (p + r) ^ 3) / 3 - g * (p - s)) r = B / (p + r) ^ 4 := by
  have hder : HasDerivAt (fun r ↦ B * (1 / s ^ 3 - 1 / (p + r) ^ 3) / 3 - g * (p - s)) _ r :=
    (((((hasDerivAt_const _ 1).fun_div (((hasDerivAt_id' _).const_add p).fun_pow 3) (by positivity)).const_sub (1 / s ^ 3)).const_mul B).div_const 3).sub_const (g * (p - s))
  rw [hder.deriv]
  field_simp
  ring

/-- At fixed opening and near edge, the derivative of the required toughness with respect to the stop width r is (B/(p+r)⁴ − Ds/r)/r: the energy release rate at the far edge minus the required toughness, all divided by the width. -/
theorem required_toughness_deriv_stop_width (s p r g B Ds : ℝ) (hs : 0 < s) (hp : 0 < p) (hr : 0 < r) (hg : 0 < g) (hB : 0 < B)
    (eDs : Ds = B * (1 / s ^ 3 - 1 / (p + r) ^ 3) / 3 - g * (p - s)) :
    deriv (fun r ↦ (B * (1 / s ^ 3 - 1 / (p + r) ^ 3) / 3 - g * (p - s)) / r) r = (B / (p + r) ^ 4 - Ds / r) / r := by
  subst eDs
  have hder : HasDerivAt (fun r ↦ (B * (1 / s ^ 3 - 1 / (p + r) ^ 3) / 3 - g * (p - s)) / r) _ r :=
    ((((((hasDerivAt_const _ 1).fun_div (((hasDerivAt_id' _).const_add p).fun_pow 3) (by positivity)).const_sub (1 / s ^ 3)).const_mul B).div_const 3).sub_const (g * (p - s))).fun_div (hasDerivAt_id' _) (by positivity)
  rw [hder.deriv]
  field_simp
  ring

end EnergyDemandOnATungstenCrack
